import Mathlib

/-!
# Constraint and Hamiltonian of one standing wave of the Proca field

A Proca field of mass Ms > 0 couples to a prescribed classical current (ħ = c = 1, Heaviside–Lorentz units). In a periodic box of volume Ω, take one standing wave of wave number k > 0, with u = √(2/Ω) cos kz and v = √(2/Ω) sin kz. Set A⁰ = ph·u, Aᶻ = aa·v, j⁰ = rho·u and jᶻ = Jz·v, and let ad be the time derivative of aa. The transverse amplitudes decouple, and the Lagrangian of the remaining pair is taken as

L = (ad − k·ph)²/2 + Ms²(ph² − aa²)/2 − rho·ph + Jz·aa.

pp is the momentum conjugate to aa. L contains no time derivative of ph, so ph obeys a constraint, whose solution phs = (rho + k·pp)/Ms² is a premise here. Ham is pp·ad − L at ph = phs and ad = pp + k·phs. The frequency is w = √(k² + Ms²).
-/

open Real

namespace ConstraintAndHamiltonianOfOneStanding

/-- The derivative of the Lagrangian with respect to the velocity ad, evaluated at ad = pp + k·ph, equals pp. -/
theorem momentum_conjugate_to_longitudinal_amplitude (k Ms pp aa ph rho Jz : ℝ) (hk : 0 < k) (hMs : 0 < Ms) :
    deriv (fun ad ↦ (ad - k * ph) ^ 2 / 2 + Ms ^ 2 * (ph ^ 2 - aa ^ 2) / 2 - rho * ph + Jz * aa) (pp + k * ph) = pp := by
  have hder : HasDerivAt (fun ad ↦ (ad - k * ph) ^ 2 / 2 + Ms ^ 2 * (ph ^ 2 - aa ^ 2) / 2 - rho * ph + Jz * aa) _ (pp + k * ph) :=
    ((((((hasDerivAt_id' _).sub_const (k * ph)).fun_pow 2).div_const 2).add_const (Ms ^ 2 * (ph ^ 2 - aa ^ 2) / 2)).sub_const (rho * ph)).add_const (Jz * aa)
  rw [hder.deriv]
  ring

/-- With the scalar potential amplitude fixed by the constraint, the Legendre transform of the Lagrangian equals pp²/2 + (k·pp + rho)²/(2Ms²) + Ms²·aa²/2 − Jz·aa. -/
theorem hamiltonian_after_eliminating_scalar_potential (k Ms pp aa rho Jz phs Ham : ℝ) (hk : 0 < k) (hMs : 0 < Ms)
    (ephs : phs = (rho + k * pp) / Ms ^ 2)
    (eHam : Ham = pp * (pp + k * phs) - ((pp + k * phs - k * phs) ^ 2 / 2 + Ms ^ 2 * (phs ^ 2 - aa ^ 2) / 2 - rho * phs + Jz * aa)) :
    Ham = pp ^ 2 / 2 + (k * pp + rho) ^ 2 / (2 * Ms ^ 2) + Ms ^ 2 * aa ^ 2 / 2 - Jz * aa := by
  subst eHam ephs
  field_simp
  ring

/-- The Hamiltonian is the sum of an oscillator of mass Ms²/w² and frequency w, the linear source coupling rho·k·pp/Ms² − Jz·aa, and the contact term rho²/(2Ms²). -/
theorem hamiltonian_eq_oscillator_plus_coupling_plus_contact_term (k Ms pp aa rho Jz phs Ham w : ℝ) (hk : 0 < k) (hMs : 0 < Ms)
    (ephs : phs = (rho + k * pp) / Ms ^ 2)
    (eHam : Ham = pp * (pp + k * phs) - ((pp + k * phs - k * phs) ^ 2 / 2 + Ms ^ 2 * (phs ^ 2 - aa ^ 2) / 2 - rho * phs + Jz * aa))
    (ew : w = √(k ^ 2 + Ms ^ 2)) :
    Ham = w ^ 2 * pp ^ 2 / (2 * Ms ^ 2) + Ms ^ 2 * aa ^ 2 / 2 + rho * k * pp / Ms ^ 2 - Jz * aa + rho ^ 2 / (2 * Ms ^ 2) := by
  subst ew eHam ephs
  field_simp
  rw [Real.sq_sqrt (by positivity)]
  ring

/-- At the momentum −k·rho/w², the centre of the oscillator as shifted by a static charge, the constraint gives the scalar potential amplitude rho/w², where w² = k² + Ms². -/
theorem scalar_potential_at_statically_shifted_momentum (k Ms rho w : ℝ) (hk : 0 < k) (hMs : 0 < Ms) (ew : w = √(k ^ 2 + Ms ^ 2)) :
    (rho + k * ((-k) * rho / w ^ 2)) / Ms ^ 2 = rho / w ^ 2 := by
  subst ew
  field_simp
  rw [Real.sq_sqrt (by positivity)]
  ring

end ConstraintAndHamiltonianOfOneStanding
